import Mathlib

/-!
# Anomalous small-angle X-ray scattering from a Pt nanocrystal in a spherical pore

Spherical pores in an oxide each hold one concentric Pt nanocrystal. Scattering is single and elastic, and pore intensities add. With k the magnitude of the scattering vector, a sphere of radius Rs has the Fourier transform V(Rs) = 4π(sin(k·Rs) − k·Rs·cos(k·Rs))/k³.

The Pt atomic factor is Z + f′ + i f″. Two energies E₁ < E₃ below the Pt L₃ edge are assumed to share the same f″, written gg; dd = f′(E₁) − f′(E₃) is the drop in f′. Let v be the Pt number density times V(nanocrystal radius), and w the oxide electron density times V(pore radius). Then ss = Z + f′(E₁) − w/v is the net electron surplus per Pt atom at E₁. The intensities per pore are taken as I(E₁) = v²(ss² + gg²) and I(E₃) = v²((ss − dd)² + gg²).
-/

open Real

namespace AnomalousSmallAngleXRayScattering

/-- For positive k and Rs, the derivative of the sphere transform V with respect to the radius Rs is 4π·Rs·sin(k·Rs)/k. -/
theorem sphere_transform_deriv_radius (k Rs : ℝ) (hk : 0 < k) (hRs : 0 < Rs) :
    deriv (fun Rs ↦ 4 * π * (sin (k * Rs) - k * Rs * cos (k * Rs)) / k ^ 3) Rs = 4 * π * Rs * sin (k * Rs) / k := by
  have hder : HasDerivAt (fun Rs ↦ 4 * π * (sin (k * Rs) - k * Rs * cos (k * Rs)) / k ^ 3) _ Rs :=
    ((((hasDerivAt_id' _).const_mul k).sin.fun_sub (((hasDerivAt_id' _).const_mul k).fun_mul ((hasDerivAt_id' _).const_mul k).cos)).const_mul (4 * π)).div_const (k ^ 3)
  rw [hder.deriv]
  field_simp
  ring

/-- For positive ss, dd and gg, the fractional intensity change I(E₃)/I(E₁) − 1, written as ((ss − dd)² + gg²)/(ss² + gg²) − 1, equals −dd·(2·ss − dd)/(ss² + gg²). -/
theorem fractional_intensity_change_of_energy_step (ss dd gg : ℝ) (hss : 0 < ss) (hdd : 0 < dd) (hgg : 0 < gg) :
    ((ss - dd) ^ 2 + gg ^ 2) / (ss ^ 2 + gg ^ 2) - 1 = (-dd) * (2 * ss - dd) / (ss ^ 2 + gg ^ 2) := by
  field_simp
  ring

end AnomalousSmallAngleXRayScattering
